import Mathlib

/-!
# Iron carried by hydrogen chloride gas along a corroding line

Hydrogen chloride gas flows steadily through a heated line whose wall is fully covered with iron chloride. It enters free of iron at x = 0. The wall releases iron atoms at the rate k·(ce − c) per area and time, where c is the flow-weighted mean number of iron atoms per gas volume and ce > 0 is its fixed equilibrium value. The coefficient k, a velocity, is uniform and independent of the flow. Diffusion along the axis is neglected, and no iron is formed or lost within the gas.

P is the wetted perimeter, L the length of the line, and Q the volume flow at the uniform temperature and pressure of the line. x is the distance from the inlet, and cx is the concentration c at x, given by the profile ce·(1 − exp(−k·P·x/Q)). The iron delivered at the outlet per time is Q times the concentration at L.
-/

open Real

namespace IronCarriedByHydrogenChlorideGas

/-- The concentration profile gives zero iron concentration at the inlet, x = 0. -/
theorem concentration_profile_zero_at_inlet (k P Q ce : ℝ) (hk : 0 < k) (hP : 0 < P) (hQ : 0 < Q) (hce : 0 < ce) :
    ce * (1 - exp ((-k) * P * 0 / Q)) = 0 := by
  norm_num

/-- At every x > 0, the concentration profile satisfies the iron balance: the volume flow times the derivative of the concentration with respect to x equals the wall's release rate per length, k·P·(ce − cx). -/
theorem concentration_profile_satisfies_iron_balance (k P Q ce x cx : ℝ) (hk : 0 < k) (hP : 0 < P) (hQ : 0 < Q) (hce : 0 < ce) (hx : 0 < x)
    (ecx : cx = ce * (1 - exp ((-k) * P * x / Q))) :
    Q * deriv (fun x ↦ ce * (1 - exp ((-k) * P * x / Q))) x = k * P * (ce - cx) := by
  subst ecx
  have hder : HasDerivAt (fun x ↦ ce * (1 - exp ((-k) * P * x / Q))) _ x :=
    ((((hasDerivAt_id' _).const_mul ((-k) * P)).div_const Q).exp.const_sub 1).const_mul ce
  rw [hder.deriv]
  field_simp
  ring

/-- The derivative of the iron delivered per time with respect to the volume flow Q is ce·(1 − (1 + N)·exp(−N)), where N = k·P·L/Q. -/
theorem deriv_iron_delivery_wrt_flow (k P L Q ce : ℝ) (hk : 0 < k) (hP : 0 < P) (hL : 0 < L) (hQ : 0 < Q) (hce : 0 < ce) :
    deriv (fun Q ↦ Q * ce * (1 - exp ((-k) * P * L / Q))) Q = ce * (1 - (1 + k * P * L / Q) * exp ((-k) * P * L / Q)) := by
  have hder : HasDerivAt (fun Q ↦ Q * ce * (1 - exp ((-k) * P * L / Q))) _ Q :=
    ((hasDerivAt_id' _).mul_const ce).fun_mul (((hasDerivAt_const _ ((-k) * P * L)).fun_div (hasDerivAt_id' _) (by positivity)).exp.const_sub 1)
  rw [hder.deriv]
  field_simp
  ring

end IronCarriedByHydrogenChlorideGas
